import Mathlib

/-!
# Interfacial energy of a solder film in a rough pad

Molten solder spreads under liquid flux into a rough, rigid pad whose upright grains have flat tops of equal height. The solid does not react, its surface properties and the tensions are uniform, and gravity is left out. rr is the true solid area divided by the projected pad area, and ff is the fraction of the projected area taken by the grain tops. g, gSF and gSL are the solder–flux, solid–flux and solid–solder tensions. th is the Young angle on a smooth surface of the same solid, measured through the solder, so that gSL = gSF − g cos th.

Three interfacial energies per unit projected area are compared: before, with all the solid under flux; after, with solder filling the texture level with the grain tops, which stay under flux; and covered, with the tops also under solder and a flat solder–flux surface above.
-/

open Real

namespace InterfacialEnergyOfASolderFilm

/-- When solder fills the texture between the grains and leaves their tops under flux, the interfacial energy per unit projected area changes by g (1 − ff − (rr − ff) cos th). -/
theorem energy_change_on_filling_texture (rr g gSF th ff gSL after before : ℝ) (hrr : 0 < rr) (hg : 0 < g) (hgSF : 0 < gSF)
    (hth : 0 < th) (hff : 0 < ff) (egSL : gSL = gSF - g * cos th)
    (eafter : after = (rr - ff) * gSL + ff * gSF + (1 - ff) * g)
    (ebefore : before = rr * gSF) :
    after - before = g * (1 - ff - (rr - ff) * cos th) := by
  subst ebefore eafter egSL
  ring

/-- When solder that already fills the texture also covers the grain tops, the interfacial energy per unit projected area changes by ff g (1 − cos th). -/
theorem energy_change_on_covering_grain_tops (rr g gSF th ff gSL after covered : ℝ) (hrr : 0 < rr) (hg : 0 < g) (hgSF : 0 < gSF)
    (hth : 0 < th) (hff : 0 < ff) (egSL : gSL = gSF - g * cos th)
    (eafter : after = (rr - ff) * gSL + ff * gSF + (1 - ff) * g)
    (ecovered : covered = rr * gSL + g) :
    covered - after = ff * g * (1 - cos th) := by
  subst ecovered eafter egSL
  ring

end InterfacialEnergyOfASolderFilm
